import Mathlib

/-!
# Misfit strain from embedded stressors in a silicon channel

Two embedded stressors strain the silicon channel between them through their lattice misfit. The model is linear isotropic elasticity in plane strain, with coherent interfaces and the same shear modulus G and Poisson's ratio nu in stressors and silicon. The misfit fm is the relaxed lattice parameter of the stressor minus that of silicon, divided by that of silicon.

An auxiliary problem is a misfitting circular cylinder in an unbounded solid. Its radial displacement at distance r from the axis is gam·r/2 inside the cylinder.

The stressors have rectangular cross-sections and reach from the flat free surface down to depth d. Their inner and outer edges lie at horizontal distances a and b from the channel centre. The surface strain along the channel at its centre is −4(1 + nu)·fm/π times arctan(d/a) − arctan(d/b).
-/

open Real

namespace MisfitStrainFromEmbeddedStressorsIn

/-- With gam = (1 + nu)·fm/(1 − nu), the expressions for the radial stress just inside and just outside the surface of the misfitting cylinder are equal. -/
theorem radial_stress_continuous_at_cylinder_interface (nu fm G gam : ℝ) (hnu : 0 < nu) (hfm : 0 < fm) (hG : 0 < G) (hne : 1 - nu ≠ 0)
    (hne1 : 1 - 2 * nu ≠ 0) (egam : gam = (1 + nu) * fm / (1 - nu)) :
    (2 * G * nu / (1 - 2 * nu) + G) * gam - (6 * G * nu / (1 - 2 * nu) + 2 * G) * fm = (-G) * gam := by
  subst egam
  field_simp
  ring

/-- The derivative of arctan(d/a) − arctan(d/b) with respect to the stressor depth d is (b − a)(ab − d²)/((a² + d²)(b² + d²)). -/
theorem deriv_arctan_difference_wrt_depth (a b d : ℝ) (ha : 0 < a) (hb : 0 < b) (hd : 0 < d) :
    deriv (fun d ↦ arctan (d / a) - arctan (d / b)) d = (b - a) * (a * b - d ^ 2) / ((a ^ 2 + d ^ 2) * (b ^ 2 + d ^ 2)) := by
  have hder : HasDerivAt (fun d ↦ arctan (d / a) - arctan (d / b)) _ d :=
    ((hasDerivAt_id' _).div_const a).arctan.fun_sub ((hasDerivAt_id' _).div_const b).arctan
  rw [hder.deriv]
  field_simp
  ring

end MisfitStrainFromEmbeddedStressorsIn
